import Mathlib

/-!
# Spin-orbit coupling of ¹P₁ to the triplets in 4d⁹4f

The configuration 4d⁹4f is treated as a 4d hole (h) and a 4f electron (f), with the same radial functions for all terms. The spin-orbit operator is H = −z l_h·s_h + x l_f·s_f, where z > 0 and x > 0 are the spin-orbit constants of 4d and 4f, and angular momenta are in units of ħ.

Three jj states have J = 1, with (j_h, j_f) = (5/2, 5/2), (5/2, 7/2) and (3/2, 5/2). E1, E2 and E3 are their spin-orbit energies in this order, and w1, w2 and w3 are the weights of the singlet state ¹P₁ in them.

m2 = (3z² + 6x² − 8zx)/2 is the squared norm of H|¹P₁⟩. The squared matrix elements of H between ¹P₁ and the triplet states are (z − 2x)²/2 for ³P₁ and (z − x)² for ³D₁.
-/

open Real

namespace SpinOrbitCouplingOfPTo

/-- The squared spin-orbit matrix elements from ¹P₁ to ³P₁ and to ³D₁ add up to m2. -/
theorem triplet_couplings_sum_to_squared_norm (z x m2 : ℝ) (hz : 0 < z) (hx : 0 < x)
    (em2 : m2 = (3 * z ^ 2 + 6 * x ^ 2 - 8 * z * x) / 2) :
    (z - 2 * x) ^ 2 / 2 + (z - x) ^ 2 = m2 := by
  subst em2
  ring

/-- The average of the three jj spin-orbit energies, weighted by the composition of ¹P₁, is zero. -/
theorem mean_spin_orbit_energy_of_singlet_eq_zero (z x E1 E2 E3 w1 w2 w3 : ℝ) (hz : 0 < z) (hx : 0 < x) (eE1 : E1 = (-z) - 2 * x)
    (eE2 : E2 = (-z) + 3 * x / 2) (eE3 : E3 = 3 * z / 2 - 2 * x) (ew1 : w1 = 1 / 35)
    (ew2 : w2 = 4 / 7) (ew3 : w3 = 2 / 5) :
    w1 * E1 + w2 * E2 + w3 * E3 = 0 := by
  subst ew3 ew2 ew1 eE3 eE2 eE1
  ring

/-- The average of the squares of the three jj spin-orbit energies, weighted by the composition of ¹P₁, equals m2. -/
theorem mean_square_spin_orbit_energy_of_singlet_eq_squared_norm (z x E1 E2 E3 m2 w1 w2 w3 : ℝ) (hz : 0 < z) (hx : 0 < x) (eE1 : E1 = (-z) - 2 * x)
    (eE2 : E2 = (-z) + 3 * x / 2) (eE3 : E3 = 3 * z / 2 - 2 * x)
    (em2 : m2 = (3 * z ^ 2 + 6 * x ^ 2 - 8 * z * x) / 2) (ew1 : w1 = 1 / 35)
    (ew2 : w2 = 4 / 7) (ew3 : w3 = 2 / 5) :
    w1 * E1 ^ 2 + w2 * E2 ^ 2 + w3 * E3 ^ 2 = m2 := by
  subst ew3 ew2 ew1 em2 eE3 eE2 eE1
  ring

end SpinOrbitCouplingOfPTo
